import Mathlib

/-!
# Phase balance of a columnar HfO₂ film: the margin and the critical diameter

An HfO₂ film is modelled as identical regular hexagonal columns, all tetragonal or all monoclinic, with diameter Ds across the flats and height hs (the film thickness). Both phases have equal volume; strain and edge energies are neglected. The tetragonal phase pays a bulk free energy gs per volume. An interface's gain is its free energy per area in the monoclinic film minus that in the tetragonal film, independent of size: st at the top, sb at the substrate, bs at a grain boundary. Two columns share each boundary, so the wall gain is sw = bs/2. The gain ss is the common value when st = sb.

The margin M = 4·sw/Ds + (st + sb)/hs − gs is the monoclinic minus tetragonal free energy per volume. For st = sb = ss and gs > 2·ss/hs, it vanishes at the critical diameter Dc = 4·sw/(gs − 2·ss/hs).
-/

open Real

namespace PhaseBalanceOfAColumnarHfo

/-- For a hexagonal column of side Ds/√3 and cross-section √3·Ds²/2, with each of its six walls credited half the boundary gain, the wall and end gains minus the bulk penalty, divided by the volume, equal 4·(bs/2)/Ds + (st + sb)/hs − gs. -/
theorem margin_of_hexagonal_column (Ds hs st sb gs bs : ℝ) (hDs : 0 < Ds) (hhs : 0 < hs) (hst : 0 < st) (hsb : 0 < sb)
    (hgs : 0 < gs) (hbs : 0 < bs) :
    (3 * (Ds / √3) * hs * bs + √3 * Ds ^ 2 / 2 * (st + sb) - √3 * Ds ^ 2 / 2 * hs * gs) / (√3 * Ds ^ 2 / 2 * hs) = 4 * (bs / 2) / Ds + (st + sb) / hs - gs := by
  field_simp
  rw [Real.sq_sqrt (by positivity)]
  ring

/-- At fixed thickness, gains and bulk penalty, Ds·∂M/∂Ds equals minus the wall term 4·sw/Ds. -/
theorem margin_response_to_diameter_is_minus_wall_term (Ds hs sw st sb gs : ℝ) (hDs : 0 < Ds) (hhs : 0 < hs) (hsw : 0 < sw) (hst : 0 < st)
    (hsb : 0 < sb) (hgs : 0 < gs) :
    Ds * deriv (fun Ds ↦ 4 * sw / Ds + (st + sb) / hs - gs) Ds = (-4) * sw / Ds := by
  have hder : HasDerivAt (fun Ds ↦ 4 * sw / Ds + (st + sb) / hs - gs) _ Ds :=
    (((hasDerivAt_const _ (4 * sw)).fun_div (hasDerivAt_id' _) (by positivity)).add_const ((st + sb) / hs)).sub_const gs
  rw [hder.deriv]
  field_simp
  ring

/-- At fixed diameter, gains and bulk penalty, hs·∂M/∂hs equals minus the end term (st + sb)/hs. -/
theorem margin_response_to_thickness_is_minus_end_term (Ds hs sw st sb gs : ℝ) (hDs : 0 < Ds) (hhs : 0 < hs) (hsw : 0 < sw) (hst : 0 < st)
    (hsb : 0 < sb) (hgs : 0 < gs) :
    hs * deriv (fun hs ↦ 4 * sw / Ds + (st + sb) / hs - gs) hs = (-(st + sb)) / hs := by
  have hder : HasDerivAt (fun hs ↦ 4 * sw / Ds + (st + sb) / hs - gs) _ hs :=
    (((hasDerivAt_const _ (st + sb)).fun_div (hasDerivAt_id' _) (by positivity)).const_add (4 * sw / Ds)).sub_const gs
  rw [hder.deriv]
  field_simp
  ring

/-- With equal top and substrate gains, the logarithmic derivative of the critical diameter with respect to the bulk penalty, (gs/Dc)·∂Dc/∂gs, equals −K, where K = gs/(gs − 2·ss/hs). -/
theorem critical_diameter_log_derivative_in_bulk_penalty (hs ss sw gs : ℝ) (hhs : 0 < hs) (hss : 0 < ss) (hsw : 0 < sw) (hgs : 0 < gs)
    (hne : 4 * sw / (gs - 2 * ss / hs) ≠ 0) (hne1 : gs - 2 * ss / hs ≠ 0) :
    gs * deriv (fun gs ↦ 4 * sw / (gs - 2 * ss / hs)) gs / (4 * sw / (gs - 2 * ss / hs)) = (-gs) / (gs - 2 * ss / hs) := by
  have hder : HasDerivAt (fun gs ↦ 4 * sw / (gs - 2 * ss / hs)) _ gs :=
    (hasDerivAt_const _ (4 * sw)).fun_div ((hasDerivAt_id' _).sub_const (2 * ss / hs)) hne1
  rw [hder.deriv]
  field_simp
  ring

/-- With equal top and substrate gains, the logarithmic derivative of the critical diameter with respect to the thickness, (hs/Dc)·∂Dc/∂hs, equals −(K − 1), where K = gs/(gs − 2·ss/hs). -/
theorem critical_diameter_log_derivative_in_thickness (hs ss sw gs : ℝ) (hhs : 0 < hs) (hss : 0 < ss) (hsw : 0 < sw) (hgs : 0 < gs)
    (hne : 4 * sw / (gs - 2 * ss / hs) ≠ 0) (hne1 : gs - 2 * ss / hs ≠ 0) :
    hs * deriv (fun hs ↦ 4 * sw / (gs - 2 * ss / hs)) hs / (4 * sw / (gs - 2 * ss / hs)) = -(gs / (gs - 2 * ss / hs) - 1) := by
  have hder : HasDerivAt (fun hs ↦ 4 * sw / (gs - 2 * ss / hs)) _ hs :=
    (hasDerivAt_const _ (4 * sw)).fun_div (((hasDerivAt_const _ (2 * ss)).fun_div (hasDerivAt_id' _) (by positivity)).const_sub gs) hne1
  rw [hder.deriv]
  grind

/-- The derivative of the margin with respect to the grain-boundary gain bs, divided by its derivative with respect to the top gain st, equals 2·hs/Ds. -/
theorem ratio_of_margin_responses_to_boundary_and_top_gain (Ds hs st sb gs bs : ℝ) (hDs : 0 < Ds) (hhs : 0 < hs) (hst : 0 < st) (hsb : 0 < sb)
    (hgs : 0 < gs) (hbs : 0 < bs)
    (hne : deriv (fun st ↦ 4 * (bs / 2) / Ds + (st + sb) / hs - gs) st ≠ 0) :
    deriv (fun bs ↦ 4 * (bs / 2) / Ds + (st + sb) / hs - gs) bs / deriv (fun st ↦ 4 * (bs / 2) / Ds + (st + sb) / hs - gs) st = 2 * hs / Ds := by
  have hder1 : HasDerivAt (fun bs ↦ 4 * (bs / 2) / Ds + (st + sb) / hs - gs) _ bs :=
    (((((hasDerivAt_id' _).div_const 2).const_mul 4).div_const Ds).add_const ((st + sb) / hs)).sub_const gs
  have hder2 : HasDerivAt (fun st ↦ 4 * (bs / 2) / Ds + (st + sb) / hs - gs) _ st :=
    ((((hasDerivAt_id' _).add_const sb).div_const hs).const_add (4 * (bs / 2) / Ds)).sub_const gs
  rw [hder1.deriv, hder2.deriv]
  field_simp
  ring

end PhaseBalanceOfAColumnarHfo
